import Mathlib

/-!
# Error propagation in the piezoresistance calibration of a silicon gauge

Piezoresistance coefficients of n-type silicon are inferred from gauges along and across two uniaxially stressed (001) beams, nominally along [100] and [110]. Each is a resistance coefficient κ minus a shape term.

In the first two theorems, p11 is the fitted κ₁₁, q11 the shape term s₁₁−2s₁₂ (s: elastic compliances), x the relative stress-scale error and y the stiffnesses' common relative error. The corrected coefficient is π₁₁ = p11/(1+x) − q11/(1+y).

In the third, ka is the true Q = κ₁₁−κ₁₂−κ₄₄ and kb the true κ₁₂. The transverse response κ₁₂+½Q·sin²(2θ), at beam angle θ from [100], vanishes at sin²(2θ₀) = −2kb/ka. Here x = sin²(2δA) and y = sin²(2δB), with δA and δB the misalignment angles of the [100] and [110] beams. As premises, misalignment makes the fitted κ₁₂ equal kb+ka·x/2 and the fitted Q equal ka·(1−x−y).
-/

open Real

namespace ErrorPropagationInThePiezoresistanceCalibration

/-- With no stiffness error, the derivative of the corrected π₁₁ with respect to the stress-scale error x, at x = 0, is −p11, the negative of the fitted resistance coefficient. -/
theorem pi11_sensitivity_to_stress_scale (p11 q11 : ℝ) :
    deriv (fun x ↦ p11 / (1 + x) - q11 / (1 + 0)) 0 = -p11 := by
  have hder : HasDerivAt (fun x ↦ p11 / (1 + x) - q11 / (1 + 0)) _ 0 :=
    ((hasDerivAt_const _ p11).fun_div ((hasDerivAt_id' _).const_add 1) (by positivity)).sub_const (q11 / (1 + 0))
  rw [hder.deriv]
  ring

/-- With no stress-scale error, the derivative of the corrected π₁₁ with respect to the common relative stiffness error y, at y = 0, is the shape term q11. -/
theorem pi11_sensitivity_to_stiffness_scale (p11 q11 : ℝ) :
    deriv (fun y ↦ p11 / (1 + 0) - q11 / (1 + y)) 0 = q11 := by
  have hder : HasDerivAt (fun y ↦ p11 / (1 + 0) - q11 / (1 + y)) _ 0 :=
    ((hasDerivAt_const _ q11).fun_div ((hasDerivAt_id' _).const_add 1) (by positivity)).const_sub (p11 / (1 + 0))
  rw [hder.deriv]
  ring

/-- For ka ≠ 0 and 1 − x − y ≠ 0, the ratio −2κ₁₂/Q formed from the coefficients fitted on misaligned beams equals (q − x)/(1 − x − y), where q = −2kb/ka is the true sin²(2θ₀) at which the transverse response vanishes. -/
theorem inferred_transverse_null_under_misalignment (x y ka kb : ℝ) (hne : ka * (1 - x - y) ≠ 0) (hne1 : 1 - x - y ≠ 0) (hne2 : ka ≠ 0) :
    (-2) * (kb + ka * x / 2) / (ka * (1 - x - y)) = ((-2) * kb / ka - x) / (1 - x - y) := by
  field_simp
  ring

end ErrorPropagationInThePiezoresistanceCalibration
